import Mathlib

/-!
# Wall loss of atoms diffusing in a cylindrical tube

Dilute atoms diffuse with constant diffusion coefficient Ds through a gas at rest in a long tube of radius Rs; r is the distance from the axis. The wall removes an atom with probability gg per impact. At the wall the number density is n0, and vv is the mean thermal speed. The velocity distribution there is assumed to be a Maxwellian plus a term linear in radial velocity that carries the net outward flux Γ, so the incident flux is n0·vv/4 + Γ/2. The removed fraction gg of it must equal Γ.

For a density profile n, the wall condition is −Ds·∂n/∂r = k·n at r = Rs. The wall-loss velocity k is called ksym when it equals gg·vv/(2(2 − gg)), and ks when it is any positive number. The surface time Rs/(2k) is the lifetime the atoms would have at flat density.
-/

open Real

namespace WallLossOfAtomsDiffusingIn

/-- With ksym = gg·vv/(2(2 − gg)), the net flux Γ = ksym·n0 equals the fraction gg of the incident flux n0·vv/4 + Γ/2. -/
theorem wall_loss_velocity_satisfies_flux_balance (n0 vv gg ksym : ℝ) (hn0 : 0 < n0) (hvv : 0 < vv) (hgg : 0 < gg) (hne : 2 * (2 - gg) ≠ 0)
    (eksym : ksym = gg * vv / (2 * (2 - gg))) :
    gg * (n0 * vv / 4 + ksym * n0 / 2) = ksym * n0 := by
  subst eksym
  grind

/-- With ksym = gg·vv/(2(2 − gg)), the surface time Rs/(2·ksym) equals Rs(2 − gg)/(gg·vv). -/
theorem surface_time_in_terms_of_loss_probability (vv Rs gg ksym : ℝ) (hvv : 0 < vv) (hRs : 0 < Rs) (hgg : 0 < gg) (hne : 2 * (2 - gg) ≠ 0)
    (hne1 : 2 * ksym ≠ 0) (eksym : ksym = gg * vv / (2 * (2 - gg))) :
    Rs / (2 * ksym) = Rs * (2 - gg) / (gg * vv) := by
  subst eksym
  field_simp

/-- The parabolic profile f(r) = Rs/(2·ks) + (Rs² − r²)/(4·Ds) satisfies the wall condition −Ds·f′(Rs) = ks·f(Rs). -/
theorem parabolic_profile_satisfies_wall_condition (Rs Ds ks : ℝ) (hRs : 0 < Rs) (hDs : 0 < Ds) (hks : 0 < ks) :
    (-Ds) * deriv (fun r ↦ Rs / (2 * ks) + (Rs ^ 2 - r ^ 2) / (4 * Ds)) Rs = ks * (Rs / (2 * ks) + (Rs ^ 2 - Rs ^ 2) / (4 * Ds)) := by
  have hder : HasDerivAt (fun r ↦ Rs / (2 * ks) + (Rs ^ 2 - r ^ 2) / (4 * Ds)) _ Rs :=
    ((((hasDerivAt_id' _).fun_pow 2).const_sub (Rs ^ 2)).div_const (4 * Ds)).const_add (Rs / (2 * ks))
  rw [hder.deriv]
  field_simp
  ring

/-- If ksym = gg·vv/(2(2 − gg)), then the loss probability per impact is gg = 4·ksym/(vv + 2·ksym). -/
theorem loss_probability_from_wall_loss_velocity (vv gg ksym : ℝ) (hvv : 0 < vv) (hgg : 0 < gg) (hne : 2 * (2 - gg) ≠ 0)
    (hne1 : vv + 2 * ksym ≠ 0) (eksym : ksym = gg * vv / (2 * (2 - gg))) :
    4 * ksym / (vv + 2 * ksym) = gg := by
  subst eksym
  grind

end WallLossOfAtomsDiffusingIn
